import Mathlib

/-!
# Worst-case carry delay and block size of a uniform carry-skip adder

An N-bit carry-skip adder is divided into N/K blocks of K bits each. A carry passes one propagating bit in the ripple delay xr and a block's bypass in the skip delay xs, and it takes the faster route. The ratio of the delays is r = xs/xr. In the worst case the carry ripples through K − 1 bits in each end block and crosses the N/K − 2 blocks between them. For r ≤ K ≤ N/2 the worst-case carry delay is therefore

T(K) = 2(K − 1)·xr + (N/K − 2)·xs.

Without bypasses it is (N − 2)·xr. These delay formulas are taken as premises. With K treated as continuous, the expression T(K) is smallest at K_opt = √(N·r/2), so N·r/2 stands for K_opt². In the theorems, N, K, xr, xs and r are positive real numbers.
-/

open Real

namespace WorstCaseCarryDelayAndBlock

/-- If each middle block is crossed by rippling, in time K·xr, the delays of the end blocks and the middle blocks add up to (N − 2)·xr, the delay of a chain without bypasses. -/
theorem rippling_through_all_blocks_equals_plain_chain_delay (N K xr : ℝ) (hN : 0 < N) (hK : 0 < K) (hxr : 0 < xr) :
    2 * (K - 1) * xr + (N / K - 2) * K * xr = (N - 2) * xr := by
  field_simp
  ring

/-- The delay without bypasses minus T(K) equals the number of skipped blocks, N/K − 2, times the time K·xr − xs saved in each. -/
theorem delay_saving_equals_skipped_blocks_times_saving_per_block (N K xr xs : ℝ) (hN : 0 < N) (hK : 0 < K) (hxr : 0 < xr) (hxs : 0 < xs) :
    (N - 2) * xr - (2 * (K - 1) * xr + (N / K - 2) * xs) = (N / K - 2) * (K * xr - xs) := by
  field_simp
  ring

/-- The derivative of the delay expression T(K) with respect to the block size K is 2·xr − N·xs/K². -/
theorem derivative_of_carry_delay_with_respect_to_block_size (N K xr xs : ℝ) (hN : 0 < N) (hK : 0 < K) (hxr : 0 < xr) (hxs : 0 < xs) :
    deriv (fun K ↦ 2 * (K - 1) * xr + (N / K - 2) * xs) K = 2 * xr - N * xs / K ^ 2 := by
  have hder : HasDerivAt (fun K ↦ 2 * (K - 1) * xr + (N / K - 2) * xs) _ K :=
    ((((hasDerivAt_id' _).sub_const 1).const_mul 2).mul_const xr).fun_add ((((hasDerivAt_const _ N).fun_div (hasDerivAt_id' _) (by positivity)).sub_const 2).mul_const xs)
  rw [hder.deriv]
  ring

/-- The difference K_opt² − r² between the squares of the optimal block size and the lower end of the range r ≤ K ≤ N/2 factors as (r/2)(N − 2r). -/
theorem optimal_block_size_sq_sub_delay_ratio_sq (N r : ℝ) (hN : 0 < N) (hr : 0 < r) :
    N * r / 2 - r ^ 2 = r / 2 * (N - 2 * r) := by
  ring

/-- The difference (N/2)² − K_opt² between the squares of the upper end of the range r ≤ K ≤ N/2 and the optimal block size factors as (N/4)(N − 2r). -/
theorem half_word_length_sq_sub_optimal_block_size_sq (N r : ℝ) (hN : 0 < N) (hr : 0 < r) :
    N ^ 2 / 4 - N * r / 2 = N / 4 * (N - 2 * r) := by
  ring

/-- With the skip delay written as r·xr, doubling the block size changes the delay expression by T(2K) − T(K) = (2K − N·r/(2K))·xr. -/
theorem carry_delay_change_on_doubling_block_size (N K xr r : ℝ) (hN : 0 < N) (hK : 0 < K) (hxr : 0 < xr) (hr : 0 < r) :
    2 * (2 * K - 1) * xr + (N / (2 * K) - 2) * r * xr - (2 * (K - 1) * xr + (N / K - 2) * r * xr) = (2 * K - N * r / (2 * K)) * xr := by
  ring

end WorstCaseCarryDelayAndBlock
